import Mathlib

/-!
# Logarithmic derivatives of a restricted Boltzmann machine on parallel and broken bonds

A ring of Ising spins σⱼ = ±1 in a transverse field is described by a restricted Boltzmann machine with real parameters and no biases:

ln ψ = Σⱼ ln cosh(uⱼσⱼ + u′ⱼσⱼ₊₁) + i Σⱼ ln cosh(vⱼσⱼ + v′ⱼσⱼ₊₁).

Stochastic reconfiguration needs the derivatives of ln ψ with respect to the parameters, here at the uniform point uⱼ = u′ⱼ = u, vⱼ = v′ⱼ = v.

In the theorems, a is the weight being varied (uⱼ or vⱼ). The other weight of the same bond is fixed at the uniform value w (u or v), assumed positive. Since cosh is even, the bond's term is ln cosh(a + w) for parallel spins and ln cosh(a − w) for antiparallel spins (a broken bond). Phase terms enter ln ψ with an additional factor i.
-/

open Real

namespace LogarithmicDerivativesOfARestrictedBoltzmann

/-- On a parallel bond, the derivative of ln cosh(a + w) with respect to the weight a, taken at the uniform point a = w > 0, equals tanh(2w). -/
theorem parallel_bond_log_cosh_derivative_eq_tanh (w : ℝ) (hw : 0 < w) :
    deriv (fun a ↦ log (cosh (a + w))) w = tanh (2 * w) := by
  have hder : HasDerivAt (fun a ↦ log (cosh (a + w))) _ w :=
    ((hasDerivAt_id' _).add_const w).cosh.log (by positivity)
  rw [hder.deriv]
  simp only [Real.sinh_eq, Real.cosh_eq, Real.tanh_eq_sinh_div_cosh]
  field_simp
  ring

/-- On a broken bond, the derivative of ln cosh(a − w) with respect to the weight a vanishes at the uniform point a = w > 0. -/
theorem broken_bond_log_cosh_derivative_eq_zero (w : ℝ) (hw : 0 < w) :
    deriv (fun a ↦ log (cosh (a - w))) w = 0 := by
  have hder : HasDerivAt (fun a ↦ log (cosh (a - w))) _ w :=
    ((hasDerivAt_id' _).sub_const w).cosh.log (by positivity)
  rw [hder.deriv]
  norm_num

end LogarithmicDerivativesOfARestrictedBoltzmann
